import Mathlib

/-!
# Fermi function in a temperature gradient and the mass in a nonparabolic band

Carriers in a conductor have energy en, measured from the band edge. Their local equilibrium distribution is the Fermi function. Along the position xx, the chemical potential is zc = z0 + z1·xx and the thermal energy k_B·T is tc = t0 + t1·xx, so z0 and t0 are the values at xx = 0, and z1 and t1 are the gradients.

The nonparabolic band is isotropic and obeys hb²·kk²/(2·ms) = en·(1 + an·en). Here kk is the wave number, hb the reduced Planck constant, ms the mass at the band edge and an > 0 the nonparabolicity coefficient, an inverse energy. The mass at energy en is defined as hb·kk divided by the velocity, which equals hb²·kk times the derivative of kk with respect to en. The relaxation time ts does not depend on energy.
-/

open Real

namespace FermiFunctionInATemperatureGradient

/-- For linear profiles of chemical potential and temperature, the position derivative of the Fermi function at fixed energy is its negative energy derivative times z1 + (en − zc)/tc · t1. -/
theorem fermi_function_spatial_derivative (xx en z0 z1 t0 t1 tc zc : ℝ) (hxx : 0 < xx) (hen : 0 < en) (hz0 : 0 < z0) (hz1 : 0 < z1)
    (ht0 : 0 < t0) (ht1 : 0 < t1) (etc : tc = t0 + t1 * xx) (ezc : zc = z0 + z1 * xx) :
    deriv (fun xx ↦ 1 / (exp ((en - (z0 + z1 * xx)) / (t0 + t1 * xx)) + 1)) xx = (-deriv (fun en ↦ 1 / (exp ((en - (z0 + z1 * xx)) / (t0 + t1 * xx)) + 1)) en) * (z1 + (en - zc) / tc * t1) := by
  subst ezc etc
  have hder1 : HasDerivAt (fun xx ↦ 1 / (exp ((en - (z0 + z1 * xx)) / (t0 + t1 * xx)) + 1)) _ xx :=
    (hasDerivAt_const _ 1).fun_div ((((((hasDerivAt_id' _).const_mul z1).const_add z0).const_sub en).fun_div (((hasDerivAt_id' _).const_mul t1).const_add t0) (by positivity)).exp.add_const 1) (by positivity)
  have hder2 : HasDerivAt (fun en ↦ 1 / (exp ((en - (z0 + z1 * xx)) / (t0 + t1 * xx)) + 1)) _ en :=
    (hasDerivAt_const _ 1).fun_div ((((hasDerivAt_id' _).sub_const (z0 + z1 * xx)).div_const (t0 + t1 * xx)).exp.add_const 1) (by positivity)
  rw [hder1.deriv, hder2.deriv]
  field_simp
  ring

/-- In the nonparabolic band, the mass hb²·kk·dkk/den at energy en equals ms·(1 + 2·an·en). -/
theorem nonparabolic_band_mass (en ms hb an kk : ℝ) (hen : 0 < en) (hms : 0 < ms) (hhb : 0 < hb) (han : 0 < an)
    (ekk : kk = √(2 * ms * en * (1 + an * en)) / hb) :
    hb ^ 2 * kk * deriv (fun en ↦ √(2 * ms * en * (1 + an * en)) / hb) en = ms * (1 + 2 * an * en) := by
  subst ekk
  have hder : HasDerivAt (fun en ↦ √(2 * ms * en * (1 + an * en)) / hb) _ en :=
    ((((hasDerivAt_id' _).const_mul (2 * ms)).fun_mul (((hasDerivAt_id' _).const_mul an).const_add 1)).sqrt (by positivity)).div_const hb
  rw [hder.deriv]
  field_simp
  ring

/-- For a constant relaxation time and the mass ms·(1 + 2·an·en), the energy derivative of relaxation time over mass is −2·an·ts/(ms·(1 + 2·an·en)²). -/
theorem deriv_relaxation_time_over_mass (en ms an ts : ℝ) (hen : 0 < en) (hms : 0 < ms) (han : 0 < an) (hts : 0 < ts) :
    deriv (fun en ↦ ts / (ms * (1 + 2 * an * en))) en = (-2) * an * ts / (ms * (1 + 2 * an * en) ^ 2) := by
  have hder : HasDerivAt (fun en ↦ ts / (ms * (1 + 2 * an * en))) _ en :=
    (hasDerivAt_const _ ts).fun_div ((((hasDerivAt_id' _).const_mul (2 * an)).const_add 1).const_mul ms) (by positivity)
  rw [hder.deriv]
  field_simp
  ring

end FermiFunctionInATemperatureGradient
